import Mathlib

/-!
# Glass-forming liquid: relaxation time and change of counting unit

A glass-forming liquid in d dimensions consists of beads, with n beads per molecule. A region of linear size R that does not match its frozen surroundings costs a free energy k_B·t·u·(R/a)^th, where a³ is replaced by a^d as the bead volume in general d, t is the temperature and u the mismatch amplitude. The length ξ is the size at which this cost equals t times the configurational entropy of the region. Relaxation is assumed to be activated, with barrier Δ₀(ξ/a)^(d/2), and w = Δ₀/k_B. For the relaxation time, th = d/2 is taken, u and w do not depend on temperature, and the configurational entropy per bead is k_B·s·(1 − tk/t), with constant s and tk the temperature at which it vanishes. The time is measured against a microscopic time. The exponent identity keeps th general.
-/

open Real

namespace GlassFormingLiquidRelaxationTimeAnd

/-- With the entropy per bead k_B·s·(1 − tk/t), the Adam–Gibbs expression for the logarithm of the reduced relaxation time equals the Vogel–Fulcher–Tammann form w·u/(s·(t − tk)). -/
theorem adam_gibbs_log_time_eq_vogel_fulcher_tammann (u s w t tk : ℝ) (hu : 0 < u) (hs : 0 < s) (hw : 0 < w) (ht : 0 < t) (htk : 0 < tk)
    (hne : t * s * (1 - tk / t) ≠ 0) (hne1 : s * (t - tk) ≠ 0) :
    w * u / (t * s * (1 - tk / t)) = w * u / (s * (t - tk)) := by
  field_simp

/-- The exponent 1/d of n in the linear size of a molecule equals (1 − th/d)/(d − th), the exponent of 1/n that the factor (mismatch amplitude/entropy per unit)^(1/(d − th)) gains when molecules are counted instead of beads. -/
theorem molecule_size_exponent_eq_amplitude_entropy_exponent (d th : ℝ) (hd : 0 < d) (hth : 0 < th) (hne : d - th ≠ 0) :
    1 / d = (1 - th / d) / (d - th) := by
  field_simp

end GlassFormingLiquidRelaxationTimeAnd
